import Mathlib

/-!
# Tungsten polishing with reaction and abrasion in series

Tungsten is polished in an oxidizing, abrasive slurry. A reacted layer forms only on bare sites, at the molar flux ja = k₁C (C: oxidant concentration). It is abraded only from covered sites, at the molar flux jb = c·p·V (p: pressure, V: sliding speed); k₁ and c are constants. The covered fraction θ obeys Γ dθ/dt = ja(1 − θ) − jb·θ, where Γ, written gs, is the moles of tungsten per area in a complete layer. Time is tt, and thx is the coverage at that time. With vm the molar volume of tungsten, the steady coverage is ja/(ja + jb) and the steady thickness removal rate is R = vm·ja·jb/(ja + jb). On a patterned wafer, raised tungsten occupying the area fraction fr carries the whole load, so jb becomes jb/fr. The quantities ja, jb, gs, tt, vm and fr are positive.
-/

open Real

namespace TungstenPolishingWithReactionAndAbrasion

/-- The coverage thx = ja/(ja + jb)·(1 − exp(−(ja + jb)·tt/gs)) satisfies the layer balance: gs times its time derivative equals ja·(1 − thx) − jb·thx. -/
theorem exponential_coverage_satisfies_layer_balance (ja jb gs tt thx : ℝ) (hja : 0 < ja) (hjb : 0 < jb) (hgs : 0 < gs) (htt : 0 < tt)
    (ethx : thx = ja / (ja + jb) * (1 - exp ((-(ja + jb)) * tt / gs))) :
    gs * deriv (fun tt ↦ ja / (ja + jb) * (1 - exp ((-(ja + jb)) * tt / gs))) tt = ja * (1 - thx) - jb * thx := by
  subst ethx
  have hder : HasDerivAt (fun tt ↦ ja / (ja + jb) * (1 - exp ((-(ja + jb)) * tt / gs))) _ tt :=
    ((((hasDerivAt_id' _).const_mul (-(ja + jb))).div_const gs).exp.const_sub 1).const_mul (ja / (ja + jb))
  rw [hder.deriv]
  field_simp
  ring

/-- At fixed formation flux ja, the logarithmic sensitivity jb·∂(ln R)/∂jb of the steady removal rate to the abrasion flux equals the steady coverage ja/(ja + jb). -/
theorem rate_sensitivity_to_abrasion_flux_eq_covered_fraction (ja jb vm : ℝ) (hja : 0 < ja) (hjb : 0 < jb) (hvm : 0 < vm) :
    jb * deriv (fun jb ↦ log (vm * ja * jb / (ja + jb))) jb = ja / (ja + jb) := by
  have hder : HasDerivAt (fun jb ↦ log (vm * ja * jb / (ja + jb))) _ jb :=
    (((hasDerivAt_id' _).const_mul (vm * ja)).fun_div ((hasDerivAt_id' _).const_add ja) (by positivity)).log (by positivity)
  rw [hder.deriv]
  field_simp
  ring

/-- At fixed abrasion flux jb, the logarithmic sensitivity ja·∂(ln R)/∂ja of the steady removal rate to the formation flux equals the steady bare fraction jb/(ja + jb). -/
theorem rate_sensitivity_to_formation_flux_eq_bare_fraction (ja jb vm : ℝ) (hja : 0 < ja) (hjb : 0 < jb) (hvm : 0 < vm) :
    ja * deriv (fun ja ↦ log (vm * ja * jb / (ja + jb))) ja = jb / (ja + jb) := by
  have hder : HasDerivAt (fun ja ↦ log (vm * ja * jb / (ja + jb))) _ ja :=
    ((((hasDerivAt_id' _).const_mul vm).mul_const jb).fun_div ((hasDerivAt_id' _).add_const jb) (by positivity)).log (by positivity)
  rw [hder.deriv]
  field_simp
  ring

/-- Replacing jb by jb/fr, as on raised tungsten that carries the whole load, multiplies the steady molar removal flux ja·jb/(ja + jb) by (ja + jb)/(fr·ja + jb). -/
theorem raised_tungsten_to_unpatterned_removal_ratio (ja jb fr : ℝ) (hja : 0 < ja) (hjb : 0 < jb) (hfr : 0 < fr) :
    ja * (jb / fr) / (ja + jb / fr) / (ja * jb / (ja + jb)) = (ja + jb) / (fr * ja + jb) := by
  field_simp

end TungstenPolishingWithReactionAndAbrasion
